import Mathlib

/-!
# Voltage error of a current-source model for a linear logic cell

A logic cell discharges a constant load capacitance Cs. With its input held high, the true cell draws the current i0 + gs·V at output voltage V, where gs is the output conductance and i0 the constant term of this assumed linear law. A cell model draws ds less at the same voltage, so its current at its own output voltage U is i0 − ds + gs·U. Currents count as positive when they leave the output node, so the discharge equation says that Cs times the time derivative of the voltage equals minus the current. Both waveforms start from the voltage v0 at time zero. Vt is the true output voltage and Ut the model's output voltage at time t; both are given as explicit exponential expressions. The quantities t, gs, Cs, ds, v0 and i0 are positive.
-/

open Real

namespace VoltageErrorOfACurrentSource

/-- The true waveform Vt = (v0 + i0/gs)·exp(−gs·t/Cs) − i0/gs satisfies the discharge equation: Cs times its time derivative equals −(i0 + gs·Vt). -/
theorem true_waveform_satisfies_discharge_equation (t gs Cs v0 i0 Vt : ℝ) (ht : 0 < t) (hgs : 0 < gs) (hCs : 0 < Cs) (hv0 : 0 < v0)
    (hi0 : 0 < i0) (eVt : Vt = (v0 + i0 / gs) * exp ((-gs) * t / Cs) - i0 / gs) :
    Cs * deriv (fun t ↦ (v0 + i0 / gs) * exp ((-gs) * t / Cs) - i0 / gs) t = -(i0 + gs * Vt) := by
  subst eVt
  have hder : HasDerivAt (fun t ↦ (v0 + i0 / gs) * exp ((-gs) * t / Cs) - i0 / gs) _ t :=
    ((((hasDerivAt_id' _).const_mul (-gs)).div_const Cs).exp.const_mul (v0 + i0 / gs)).sub_const (i0 / gs)
  rw [hder.deriv]
  field_simp
  ring

/-- The model waveform Ut = (v0 + (i0 − ds)/gs)·exp(−gs·t/Cs) − (i0 − ds)/gs satisfies the discharge equation with the current reduced by ds: Cs times its time derivative equals −(i0 − ds + gs·Ut). -/
theorem model_waveform_satisfies_discharge_equation (t gs Cs ds v0 i0 Ut : ℝ) (ht : 0 < t) (hgs : 0 < gs) (hCs : 0 < Cs) (hds : 0 < ds)
    (hv0 : 0 < v0) (hi0 : 0 < i0)
    (eUt : Ut = (v0 + (i0 - ds) / gs) * exp ((-gs) * t / Cs) - (i0 - ds) / gs) :
    Cs * deriv (fun t ↦ (v0 + (i0 - ds) / gs) * exp ((-gs) * t / Cs) - (i0 - ds) / gs) t = -(i0 - ds + gs * Ut) := by
  subst eUt
  have hder : HasDerivAt (fun t ↦ (v0 + (i0 - ds) / gs) * exp ((-gs) * t / Cs) - (i0 - ds) / gs) _ t :=
    ((((hasDerivAt_id' _).const_mul (-gs)).div_const Cs).exp.const_mul (v0 + (i0 - ds) / gs)).sub_const ((i0 - ds) / gs)
  rw [hder.deriv]
  field_simp
  ring

/-- For these two waveforms, the voltage error Ut − Vt at time t equals (ds/gs)·(1 − exp(−gs·t/Cs)). -/
theorem voltage_error_for_constant_current_deficit (t gs Cs ds v0 i0 Ut Vt : ℝ) (ht : 0 < t) (hgs : 0 < gs) (hCs : 0 < Cs) (hds : 0 < ds)
    (hv0 : 0 < v0) (hi0 : 0 < i0)
    (eUt : Ut = (v0 + (i0 - ds) / gs) * exp ((-gs) * t / Cs) - (i0 - ds) / gs)
    (eVt : Vt = (v0 + i0 / gs) * exp ((-gs) * t / Cs) - i0 / gs) :
    Ut - Vt = ds / gs * (1 - exp ((-gs) * t / Cs)) := by
  subst eVt eUt
  ring

end VoltageErrorOfACurrentSource
